import Mathlib

/-!
# Carrier excess and Poisson's equation in a p-i-n diode at equilibrium

A semiconductor is in equilibrium, with Boltzmann statistics, uniform temperature and band parameters, and fixed doping. VTs = k_BT/q is the thermal voltage (q the elementary charge), nis the intrinsic carrier density, and u the electrostatic potential, zero where the Fermi and intrinsic levels coincide. The excess of electrons over holes is g(u) = 2·nis·sinh(u/VTs). G(u) = 2·nis·VTs·cosh(u/VTs), times q, is the carrier term of the functional minimised by solutions of Poisson's equation.

In a planar p-i-n diode of uniform permittivity ε, y = u/VTs, and b > 0 is the value of y that makes the n layer neutral, so its net doping is 2·nis·sinh b. With position in units of √(ε·VTs/(2q·nis)), Poisson's equation there reads y″ = sinh y − sinh b. Deep in that layer y → b and the field vanishes. The theorems differentiate with respect to u or y, not position.
-/

open Real

namespace CarrierExcessAndPoissonSEquation

/-- The derivative of the electron excess n − p = 2·nis·sinh(u/VTs) with respect to the potential u is (2·nis/VTs)·cosh(u/VTs). -/
theorem carrier_excess_deriv_eq_cosh (VTs nis u : ℝ) (hVTs : 0 < VTs) (hnis : 0 < nis) :
    deriv (fun u ↦ 2 * nis * sinh (u / VTs)) u = 2 * nis / VTs * cosh (u / VTs) := by
  have hder : HasDerivAt (fun u ↦ 2 * nis * sinh (u / VTs)) _ u :=
    ((hasDerivAt_id' _).div_const VTs).sinh.const_mul (2 * nis)
  rw [hder.deriv]
  ring

/-- The derivative of G(u) = 2·nis·VTs·cosh(u/VTs) with respect to the potential u is the electron excess g(u) = 2·nis·sinh(u/VTs). -/
theorem carrier_term_deriv_eq_carrier_excess (VTs nis u : ℝ) (hVTs : 0 < VTs) (hnis : 0 < nis) :
    deriv (fun u ↦ 2 * nis * VTs * cosh (u / VTs)) u = 2 * nis * sinh (u / VTs) := by
  have hder : HasDerivAt (fun u ↦ 2 * nis * VTs * cosh (u / VTs)) _ u :=
    ((hasDerivAt_id' _).div_const VTs).cosh.const_mul (2 * nis * VTs)
  rw [hder.deriv]
  field_simp

/-- Half the derivative with respect to y of 2·[cosh y − cosh b − (y − b)·sinh b], the expression for the squared slope y′² in the n layer, equals sinh y − sinh b, the right side of the scaled Poisson equation there. -/
theorem n_layer_first_integral_half_deriv_eq_poisson_source (b y : ℝ) (hb : 0 < b) :
    deriv (fun y ↦ 2 * (cosh y - cosh b - (y - b) * sinh b)) y / 2 = sinh y - sinh b := by
  have hder : HasDerivAt (fun y ↦ 2 * (cosh y - cosh b - (y - b) * sinh b)) _ y :=
    (((hasDerivAt_id' _).cosh.sub_const (cosh b)).fun_sub (((hasDerivAt_id' _).sub_const b).mul_const (sinh b))).const_mul 2
  rw [hder.deriv]
  ring

end CarrierExcessAndPoissonSEquation
